import Mathlib

/-!
# Limiting current density at a cation-exchange membrane

Sodium chloride crosses a flat, unstirred film of thickness ds between mixed solution of concentration cs and a cation-exchange membrane. The solution is ideal, dilute and electroneutral, water dissociation is excluded, and cations carry a constant fraction tq of the current in the membrane. Fs is the Faraday constant; a and b are the cation and anion diffusivities. Dq = 2ab/(a + b) is the salt diffusivity and tsq = a/(a + b) the cation transport number in solution.

For tq > tsq, the steady Nernst–Planck equations make the concentration at the membrane vanish at the limiting current density ilq = Fs·Dq·cs/(ds·(tq − tsq)). The first two theorems take this formula as a premise. The comments write i₀ = 2·Fs·a·cs/ds for its value at tq = 1. The variable y is the diffusivity ratio a/b.
-/

open Real

namespace LimitingCurrentDensityAtACation

/-- For positive parameters and nonzero denominators, the limiting current density equals i₀/(1 − (1 − tq)(1 + a/b)), where 1 − tq is the fraction of the current that anions carry in the membrane. -/
theorem limiting_current_in_terms_of_anion_leakage (a b ds cs Fs tq Dq tsq ilq : ℝ) (ha : 0 < a) (hb : 0 < b) (hds : 0 < ds) (hcs : 0 < cs)
    (hFs : 0 < Fs) (htq : 0 < tq) (hne : ds * (tq - tsq) ≠ 0)
    (hne1 : 1 - (1 - tq) * (1 + a / b) ≠ 0) (eDq : Dq = 2 * a * b / (a + b))
    (etsq : tsq = a / (a + b)) (eilq : ilq = Fs * Dq * cs / (ds * (tq - tsq))) :
    ilq = 2 * Fs * a * cs / ds / (1 - (1 - tq) * (1 + a / b)) := by
  subst eilq etsq eDq
  field_simp
  ring

/-- For positive parameters and nonzero denominators, the limiting current density equals i₀/(tq − (1 − tq)·a/b). -/
theorem limiting_current_in_terms_of_diffusivity_ratio (a b ds cs Fs tq Dq tsq ilq : ℝ) (ha : 0 < a) (hb : 0 < b) (hds : 0 < ds) (hcs : 0 < cs)
    (hFs : 0 < Fs) (htq : 0 < tq) (hne : ds * (tq - tsq) ≠ 0)
    (hne1 : tq - (1 - tq) * a / b ≠ 0) (eDq : Dq = 2 * a * b / (a + b))
    (etsq : tsq = a / (a + b)) (eilq : ilq = Fs * Dq * cs / (ds * (tq - tsq))) :
    ilq = 2 * Fs * a * cs / ds / (tq - (1 - tq) * a / b) := by
  subst eilq etsq eDq
  field_simp
  ring

/-- For fixed tq > 0, the expression 1/(tq − (1 − tq)·y) for ilq/i₀ has derivative (1 − tq)/tq² with respect to the diffusivity ratio y at y = 0. -/
theorem normalised_limiting_current_slope_at_zero_diffusivity_ratio (tq : ℝ) (htq : 0 < tq) (hne : tq - (1 - tq) * 0 ≠ 0) :
    deriv (fun y ↦ 1 / (tq - (1 - tq) * y)) 0 = (1 - tq) / tq ^ 2 := by
  have hder : HasDerivAt (fun y ↦ 1 / (tq - (1 - tq) * y)) _ 0 :=
    (hasDerivAt_const _ 1).fun_div (((hasDerivAt_id' _).const_mul (1 - tq)).const_sub tq) (by positivity)
  rw [hder.deriv]
  ring

end LimitingCurrentDensityAtACation
